import Mathlib

/-!
# Etch rate of an Al₂O₃ film rotating through two gas sectors

An Al₂O₃ film at constant temperature rotates with period T. It spends the fraction f of each turn in gas A, which modifies the surface, and 1−f in gas B, which removes a layer of depth D from modified sites. Both steps are first order, with time constants u (A) and v (B): the modified fraction θ obeys dθ/dt = (1−θ)/u in A and dθ/dt = −θ/v in B. Here t is the time since entering a sector and q is θ on entry. The doses are x = fT/u and y = (1−f)T/v.

These model results are taken as given: the mean etch rate R in the periodic state obeys D/R = T[coth(x/2)+coth(y/2)]/2; its fast-cycling limit R₀ obeys D/R₀ = u/f+v/(1−f); simultaneous exposure to both gases with unchanged time constants gives the rate Rₛ = D/(u+v).
-/

open Real

namespace EtchRateOfAnAlO

/-- The modified fraction θ(t) = 1 − (1−q)·exp(−t/u) satisfies the rate law in gas A, dθ/dt = (1−θ)/u. -/
theorem coverage_solves_modification_rate_law (u t q : ℝ) (hu : 0 < u) (ht : 0 < t) (hq : 0 < q) :
    deriv (fun t ↦ 1 - (1 - q) * exp ((-t) / u)) t = (1 - (1 - (1 - q) * exp ((-t) / u))) / u := by
  have hder : HasDerivAt (fun t ↦ 1 - (1 - q) * exp ((-t) / u)) _ t :=
    (((hasDerivAt_id' _).fun_neg.div_const u).exp.const_mul (1 - q)).const_sub 1
  rw [hder.deriv]
  ring

/-- The modified fraction θ(t) = q·exp(−t/v) satisfies the rate law in gas B, dθ/dt = −θ/v. -/
theorem coverage_solves_removal_rate_law (v t q : ℝ) (hv : 0 < v) (ht : 0 < t) (hq : 0 < q) :
    deriv (fun t ↦ q * exp ((-t) / v)) t = (-q) * exp ((-t) / v) / v := by
  have hder : HasDerivAt (fun t ↦ q * exp ((-t) / v)) _ t :=
    ((hasDerivAt_id' _).fun_neg.div_const v).exp.const_mul q
  rw [hder.deriv]
  ring

/-- The time per layer D/R = T[coth(x/2) + coth(y/2)]/2, with doses x = fT/u and y = (1−f)T/v, equals (u/f)·g(x/2) + (v/(1−f))·g(y/2), where g(s) = s·coth s. -/
theorem time_per_layer_as_sum_of_two_step_terms (u v T f : ℝ) (hu : 0 < u) (hv : 0 < v) (hT : 0 < T) (hf : 0 < f)
    (hne : tanh ((1 - f) * T / (2 * v)) ≠ 0) (hne1 : 1 - f ≠ 0) :
    T * (1 / tanh (f * T / (2 * u)) + 1 / tanh ((1 - f) * T / (2 * v))) / 2 = u / f * (f * T / (2 * u)) / tanh (f * T / (2 * u)) + v / (1 - f) * ((1 - f) * T / (2 * v)) / tanh ((1 - f) * T / (2 * v)) := by
  field_simp

/-- Multiplying the two terms T/x and T/y of the fast-cycling time per layer by 1 + (x/2)²/3 and 1 + (y/2)²/3, respectively, multiplies their sum T(x+y)/(xy) by 1 + xy/12. -/
theorem quadratic_dose_corrections_combine_into_one_factor (x y T : ℝ) (hx : 0 < x) (hy : 0 < y) (hT : 0 < T) :
    T / x * (1 + (x / 2) ^ 2 / 3) + T / y * (1 + (y / 2) ^ 2 / 3) = T * (x + y) / (x * y) * (1 + x * y / 12) := by
  field_simp
  ring

/-- The fast-cycling time per layer u/f + v/(1−f) equals (√u + √v)² plus the term [(1−f)√u − f√v]²/(f(1−f)). -/
theorem fast_cycling_time_per_layer_completed_square (u v f : ℝ) (hu : 0 < u) (hv : 0 < v) (hf : 0 < f) (hne : 1 - f ≠ 0)
    (hne1 : f * (1 - f) ≠ 0) :
    u / f + v / (1 - f) = (√u + √v) ^ 2 + ((1 - f) * √u - f * √v) ^ 2 / (f * (1 - f)) := by
  grind

/-- At the sector fraction f* = √u/(√u + √v), the fast-cycling time per layer equals (√u + √v)². -/
theorem fast_cycling_time_per_layer_at_square_root_split (u v : ℝ) (hu : 0 < u) (hv : 0 < v) (hne : 1 - √u / (√u + √v) ≠ 0) :
    u / (√u / (√u + √v)) + v / (1 - √u / (√u + √v)) = (√u + √v) ^ 2 := by
  grind

/-- Under simultaneous exposure, at the modified fraction θ = v/(u+v), the modification rate (1−θ)/u equals the removal rate θ/v. -/
theorem simultaneous_exposure_coverage_balances_both_steps (u v : ℝ) (hu : 0 < u) (hv : 0 < v) :
    (1 - v / (u + v)) / u = v / (u + v) / v := by
  field_simp
  ring

/-- At f* = √u/(√u + √v), the ratio of the fast-cycling rate to the simultaneous rate, R₀/Rₛ = (u+v)/(√u + √v)², equals [1 + (1−2f*)²]/2. -/
theorem rate_ratio_to_simultaneous_at_square_root_split (u v : ℝ) (hu : 0 < u) (hv : 0 < v) :
    (u + v) / (√u + √v) ^ 2 = (1 + (1 - 2 * √u / (√u + √v)) ^ 2) / 2 := by
  grind

/-- For equal time constants, u = v, the ratio R₀/Rₛ = (u+v)/(√u + √v)² at the sector fraction f* equals 1/2. -/
theorem rate_ratio_is_half_for_equal_time_constants (v : ℝ) (hv : 0 < v) :
    (v + v) / (√v + √v) ^ 2 = 1 / 2 := by
  field_simp
  rw [Real.sq_sqrt (by positivity)]
  ring

/-- At equal sectors, f = 1/2, the derivative of the fast-cycling time per layer with respect to f is 4(v−u). -/
theorem slope_of_time_per_layer_at_equal_sectors (u v : ℝ) (hu : 0 < u) (hv : 0 < v) :
    deriv (fun f ↦ u / f + v / (1 - f)) (1 / 2) = 4 * (v - u) := by
  have hder : HasDerivAt (fun f ↦ u / f + v / (1 - f)) _ (1 / 2) :=
    ((hasDerivAt_const _ u).fun_div (hasDerivAt_id' _) (by positivity)).fun_add ((hasDerivAt_const _ v).fun_div ((hasDerivAt_id' _).const_sub 1) (by positivity))
  rw [hder.deriv]
  ring

/-- With the sectors divided in proportion to the time constants, f = u/(u+v), the fast-cycling time per layer is 2(u+v), twice that of simultaneous exposure. -/
theorem proportional_sectors_take_twice_simultaneous_time_per_layer (u v : ℝ) (hu : 0 < u) (hv : 0 < v) (hne : 1 - u / (u + v) ≠ 0) :
    u / (u / (u + v)) + v / (1 - u / (u + v)) = 2 * (u + v) := by
  grind

end EtchRateOfAnAlO
